import Mathlib

/-!
# Heat conduction across a contact plane and a thin interlayer

Heat flows by Fourier's law, without sources, between isotropic media 1 and 2 with conductivities k1 and k2. They touch directly or enclose a plane layer of thickness d. x runs along the plane, z along the normal from medium 1 to medium 2.

For direct contact, medium j has temperature a·x + b·z/kj, so −b is the normal flux density.

The layer, from z = 0 to d, has conductivity kn along the normal and kt along the plane. For a steady mode of in-plane wavenumber κ, r = d/kn, y = d·kt·κ², ms = √(r·y), phs = tanh(ms/2)/(ms/2) and s = z/d − 1/2. Here a and b are the cosh and sinh coefficients of the temperature, and Qprof is the normal flux density at s. Tdn, Qdn and Tup, Qup are temperature and normal flux density at s = −1/2 and 1/2. qn is a given normal flux density.
-/

open Real

namespace HeatConductionAcrossAContactPlane

/-- For the temperatures a·x + b·z/k1 and a·x + b·z/k2, conductivity times the normal temperature derivative is the same in both media. -/
theorem normal_flux_eq_of_linear_temperatures (k1 k2 x z a b : ℝ) (hk1 : 0 < k1) (hk2 : 0 < k2) (hx : 0 < x) (hz : 0 < z) (ha : 0 < a)
    (hb : 0 < b) :
    k1 * deriv (fun z ↦ a * x + b * z / k1) z = k2 * deriv (fun z ↦ a * x + b * z / k2) z := by
  have hder1 : HasDerivAt (fun z ↦ a * x + b * z / k1) _ z :=
    (((hasDerivAt_id' _).const_mul b).div_const k1).const_add (a * x)
  have hder2 : HasDerivAt (fun z ↦ a * x + b * z / k2) _ z :=
    (((hasDerivAt_id' _).const_mul b).div_const k2).const_add (a * x)
  rw [hder1.deriv, hder2.deriv]
  field_simp

/-- For the same linear temperatures, the ratio of the in-plane to the normal temperature derivative is the tangent of the angle between flux line and normal. The tangents in media 1 and 2 are in the ratio k1/k2. -/
theorem flux_line_tangent_ratio_eq_conductivity_ratio (k1 k2 x z a b : ℝ) (hk1 : 0 < k1) (hk2 : 0 < k2) (hx : 0 < x) (hz : 0 < z) (ha : 0 < a)
    (hb : 0 < b)
    (hne : deriv (fun x ↦ a * x + b * z / k2) x / deriv (fun z ↦ a * x + b * z / k2) z ≠ 0)
    (hne1 : deriv (fun z ↦ a * x + b * z / k1) z ≠ 0)
    (hne2 : deriv (fun z ↦ a * x + b * z / k2) z ≠ 0) :
    deriv (fun x ↦ a * x + b * z / k1) x / deriv (fun z ↦ a * x + b * z / k1) z / (deriv (fun x ↦ a * x + b * z / k2) x / deriv (fun z ↦ a * x + b * z / k2) z) = k1 / k2 := by
  have hder1 : HasDerivAt (fun x ↦ a * x + b * z / k1) _ x :=
    ((hasDerivAt_id' _).const_mul a).add_const (b * z / k1)
  have hder2 : HasDerivAt (fun z ↦ a * x + b * z / k1) _ z :=
    (((hasDerivAt_id' _).const_mul b).div_const k1).const_add (a * x)
  have hder3 : HasDerivAt (fun x ↦ a * x + b * z / k2) _ x :=
    ((hasDerivAt_id' _).const_mul a).add_const (b * z / k2)
  have hder4 : HasDerivAt (fun z ↦ a * x + b * z / k2) _ z :=
    (((hasDerivAt_id' _).const_mul b).div_const k2).const_add (a * x)
  rw [hder1.deriv, hder2.deriv, hder3.deriv, hder4.deriv]
  field_simp

/-- The derivative of the layer's temperature profile with respect to the scaled coordinate s equals −r times the normal flux density Qprof. -/
theorem layer_temperature_deriv_eq_neg_resistance_mul_flux (a b r y s ms Qprof : ℝ) (ha : 0 < a) (hb : 0 < b) (hr : 0 < r) (hy : 0 < y)
    (ems : ms = √(r * y))
    (eQprof : Qprof = (-(ms / r)) * (a * sinh (ms * s) + b * cosh (ms * s))) :
    deriv (fun s ↦ a * cosh (√(r * y) * s) + b * sinh (√(r * y) * s)) s = (-r) * Qprof := by
  subst eQprof ems
  have hder : HasDerivAt (fun s ↦ a * cosh (√(r * y) * s) + b * sinh (√(r * y) * s)) _ s :=
    (((hasDerivAt_id' _).const_mul (√(r * y))).cosh.const_mul a).fun_add (((hasDerivAt_id' _).const_mul (√(r * y))).sinh.const_mul b)
  rw [hder.deriv]
  field_simp

/-- For the steady cosh and sinh profiles, the temperature difference between the layer's faces equals −phs·r times the mean of the normal flux densities at the two faces. -/
theorem layer_temperature_jump_eq_mean_face_flux (a b r y Qdn Qup Tdn Tup ms phs : ℝ) (ha : 0 < a) (hb : 0 < b) (hr : 0 < r) (hy : 0 < y)
    (eQdn : Qdn = (-(√(r * y) / r)) * (a * sinh (√(r * y) * ((-1) / 2)) + b * cosh (√(r * y) * ((-1) / 2))))
    (eQup : Qup = (-(√(r * y) / r)) * (a * sinh (√(r * y) * (1 / 2)) + b * cosh (√(r * y) * (1 / 2))))
    (eTdn : Tdn = a * cosh (√(r * y) * ((-1) / 2)) + b * sinh (√(r * y) * ((-1) / 2)))
    (eTup : Tup = a * cosh (√(r * y) * (1 / 2)) + b * sinh (√(r * y) * (1 / 2)))
    (ems : ms = √(r * y)) (ephs : phs = tanh (ms / 2) / (ms / 2)) :
    Tup - Tdn = (-phs) * r * (Qup + Qdn) / 2 := by
  subst ephs ems eTup eTdn eQup eQdn
  simp only [Real.sinh_eq, Real.cosh_eq, Real.tanh_eq_sinh_div_cosh]
  field_simp
  ring

/-- With a temperature change of −qn·d/kn across the layer, continuing the temperatures of both media linearly to its midplane gives a jump there of −d·(1/kn − 1/(2·k1) − 1/(2·k2))·qn. -/
theorem midplane_temperature_jump_of_linear_continuation (k1 k2 kn d qn : ℝ) (hk1 : 0 < k1) (hk2 : 0 < k2) (hkn : 0 < kn) (hd : 0 < d)
    (hqn : 0 < qn) :
    (-qn) * d / kn - qn * (0 - d / 2) / k2 - (-qn) * (0 + d / 2) / k1 = (-d) * (1 / kn - 1 / (2 * k1) - 1 / (2 * k2)) * qn := by
  ring

end HeatConductionAcrossAContactPlane
